import Mathlib

/-!
# Ohmic damping of a voltage-biased beam

A conducting beam vibrates opposite a rigid electrode, biased by a constant voltage v through leads of resistance rr. One mode is kept, linearised about equilibrium. x is the midpoint displacement from equilibrium towards the electrode; ca is the total capacitance at equilibrium, cb and cc its first and second derivatives with respect to x. om is the angular resonance frequency at fixed charge, u = om·rr·ca, t is time, and X is the amplitude of the motion X·cos(om·t).

In the Joule-heat theorem, kk is the fixed-charge stiffness k; in the theorem evaluating the characteristic cubic, kk is the coupling κ² = (v·cb)²/(k·ca). Without other losses, free motion proportional to exp(p·om·t) requires p to be a root of the characteristic cubic u·p³+p²+u·p+1−κ². ww parametrises a negative real p as −ww/u, and sq = √(1−κ²).
-/

open Real

namespace OhmicDampingOfAVoltageBiased

/-- With the charge held at ca·v and the capacitance expanded to second order in x, the derivative of the electrostatic energy with respect to x at x = 0 is −v²·cb/2. -/
theorem electrostatic_energy_slope_at_fixed_charge (ca cb cc v : ℝ) (hca : 0 < ca) (hcb : 0 < cb) (hcc : 0 < cc) (hv : 0 < v)
    (hne : 2 * (ca + cb * 0 + cc * 0 ^ 2 / 2) ≠ 0) :
    deriv (fun x ↦ (ca * v) ^ 2 / (2 * (ca + cb * x + cc * x ^ 2 / 2))) 0 = (-v ^ 2) * cb / 2 := by
  have hder : HasDerivAt (fun x ↦ (ca * v) ^ 2 / (2 * (ca + cb * x + cc * x ^ 2 / 2))) _ 0 :=
    (hasDerivAt_const _ ((ca * v) ^ 2)).fun_div (((((hasDerivAt_id' _).const_mul cb).const_add ca).fun_add ((((hasDerivAt_id' _).fun_pow 2).const_mul cc).div_const 2)).const_mul 2) (by positivity)
  rw [hder.deriv]
  field_simp
  ring

/-- The charge deviation δq = v·cb·X·(cos(om·t) + u·sin(om·t))/(1 + u²) satisfies the linearised circuit equation (u/om)·dδq/dt + δq = v·cb·X·cos(om·t) for t > 0. Here u/om is the charging time rr·ca. -/
theorem periodic_charge_response_solves_circuit_equation (u cb v om t X : ℝ) (hu : 0 < u) (hcb : 0 < cb) (hv : 0 < v) (hom : 0 < om) (ht : 0 < t)
    (hX : 0 < X) :
    u / om * deriv (fun t ↦ v * cb * X * (cos (om * t) + u * sin (om * t)) / (1 + u ^ 2)) t + v * cb * X * (cos (om * t) + u * sin (om * t)) / (1 + u ^ 2) = v * cb * X * cos (om * t) := by
  have hder : HasDerivAt (fun t ↦ v * cb * X * (cos (om * t) + u * sin (om * t)) / (1 + u ^ 2)) _ t :=
    ((((hasDerivAt_id' _).const_mul om).cos.fun_add (((hasDerivAt_id' _).const_mul om).sin.const_mul u)).const_mul (v * cb * X)).div_const (1 + u ^ 2)
  rw [hder.deriv]
  field_simp
  ring

/-- The Joule heat per cycle, taken as π·om·rr·(v·cb·X)²/(1 + u²), divided by 2π times the vibration energy kk·X²/2, equals the weak-coupling inverse ohmic quality factor κ²·u/(1 + u²). Here u = om·rr·ca and κ² = (v·cb)²/(kk·ca). -/
theorem joule_heat_ratio_eq_ohmic_loss_formula (kk ca cb v rr om X : ℝ) (hkk : 0 < kk) (hca : 0 < ca) (hcb : 0 < cb) (hv : 0 < v)
    (hrr : 0 < rr) (hom : 0 < om) (hX : 0 < X) :
    π * om * rr * (v * cb * X) ^ 2 / (1 + (om * rr * ca) ^ 2) / (2 * π * kk * X ^ 2 / 2) = (v * cb) ^ 2 / (kk * ca) * om * rr * ca / (1 + (om * rr * ca) ^ 2) := by
  field_simp

/-- The factor u/(1 + u²) in the ohmic loss differs from 1/2 by the non-negative amount (1 − u)²/(2(1 + u²)). -/
theorem half_minus_loss_factor_eq_square_ratio (u : ℝ) (hu : 0 < u) :
    1 / 2 - u / (1 + u ^ 2) = (1 - u) ^ 2 / (2 * (1 + u ^ 2)) := by
  field_simp
  ring

/-- At p = −ww/u, the characteristic cubic with coupling kk = κ² takes the value (1 − ww)(u² + ww²)/u² − kk. -/
theorem characteristic_cubic_at_negative_real_point (u kk ww : ℝ) (hu : 0 < u) (hkk : 0 < kk) (hww : 0 < ww) :
    u * ((-ww) / u) ^ 3 + ((-ww) / u) ^ 2 + u * ((-ww) / u) + 1 - kk = (1 - ww) * (u ^ 2 + ww ^ 2) / u ^ 2 - kk := by
  field_simp
  ring

/-- The discriminant of the characteristic cubic, written out with κ² = 1 − sq², equals −4(u² − sq)² − u²(3·sq − 1)³(1 + sq). -/
theorem characteristic_cubic_discriminant_decomposition (u sq : ℝ) (hu : 0 < u) (hsq : 0 < sq) :
    18 * u ^ 2 * (1 - (1 - sq ^ 2)) - 4 * (1 - (1 - sq ^ 2)) + u ^ 2 - 4 * u ^ 4 - 27 * u ^ 2 * (1 - (1 - sq ^ 2)) ^ 2 = (-4) * (u ^ 2 - sq) ^ 2 - u ^ 2 * (3 * sq - 1) ^ 3 * (1 + sq) := by
  ring

end OhmicDampingOfAVoltageBiased
